import Mathlib

/-!
# Repair yield of a DRAM bank with clustered defects: two algebraic steps

A DRAM bank with s perfect, interchangeable spares, one needed per defect, works exactly when it has at most s defects; this has probability Y_s. The defect count is negative binomial with mean M and clustering parameter A. This law arises from Poisson counts whose mean Λ (defect density times bank area) varies between banks by a gamma law with mean M and variance M²/A. For comparison, a two-point law takes Λ = M(A+1)/A with probability A/(A+1) and Λ = 0 otherwise, so its mean is also M.

The same count law arises from a Poisson number of independent clusters whose sizes follow a logarithmic law with parameter u = M/(M+A). With z the generating-function variable, the count has generating function G(z) = ((1−u)/(1−uz))^A, and the failure probabilities 1−Y_s have generating function (1−G(z))/(1−z). These probabilistic facts are taken as given.
-/

open Real

namespace RepairYieldOfADramBank

/-- For positive A and M, the second moment of the two-point law, A/(A+1) · (M(A+1)/A)², minus its squared mean M² equals M²/A, the variance of the gamma law. -/
theorem two_point_law_variance_eq_gamma_variance (A M : ℝ) (hA : 0 < A) (hM : 0 < M) :
    A / (A + 1) * (M * (A + 1) / A) ^ 2 - M ^ 2 = M ^ 2 / A := by
  field_simp
  ring

/-- For clustering parameter 2, the generating function (1−G(z))/(1−z) of the failure probabilities equals u/(1−uz) + u(1−u)/(1−uz)². This holds for positive z and u with z ≠ 1 and uz ≠ 1. -/
theorem failure_generating_function_partial_fractions_at_clustering_two (z u : ℝ) (hz : 0 < z) (hu : 0 < u) (hne : 1 - z ≠ 0) (hne1 : 1 - u * z ≠ 0)
    (hne2 : (1 - u * z) ^ 2 ≠ 0) :
    (1 - ((1 - u) / (1 - u * z)) ^ 2) / (1 - z) = u / (1 - u * z) + u * (1 - u) / (1 - u * z) ^ 2 := by
  field_simp
  ring

end RepairYieldOfADramBank
